import Mathlib

/-!
# Steady States of a Driven Magnon Mode with an Amplitude-Dependent Frequency

A single magnon mode with complex amplitude a is driven at frequency ω with strength F. Its frequency is ω₀ + N|a|², with N ≠ 0, and its amplitude decays at the rate Γ. In a steady state at the drive frequency, x[(d − x)² + 1] = p. Here x = |N||a|²/Γ is the scaled magnon number, d = sign(N)(ω − ω₀)/Γ the scaled detuning and p = |N|F²/Γ³ the scaled drive power. The shifted variable is z = x − 2d/3; A is the coefficient of z and C the constant term in the cubic z³ + Az + C. Small deviations from a steady state and their complex conjugates obey a linear system in the scaled time Γt, whose matrix has the determinant 1 + (d − 2x)² − x².
-/

open Real

namespace SteadyStatesOfADrivenMagnon

/-- With the scaled magnon number written as z + 2d/3, the steady-state expression x[(d − x)² + 1] − p becomes the cubic z³ + Az + C, which has no square term. -/
theorem steady_state_cubic_without_square_term (d p z A C : ℝ) (hd : 0 < d) (hp : 0 < p) (hz : 0 < z) (eA : A = 1 - d ^ 2 / 3)
    (eC : C = 2 * (d / 3) ^ 3 + 2 * d / 3 - p) :
    (z + 2 * d / 3) * ((d - (z + 2 * d / 3)) ^ 2 + 1) - p = z ^ 3 + A * z + C := by
  subst eC eA
  ring

/-- The derivative of x[(d − x)² + 1] with respect to the scaled magnon number x, at fixed detuning d, equals the determinant 1 + (d − 2x)² − x² of the linear system for small deviations. -/
theorem deriv_steady_state_power_eq_stability_determinant (d x : ℝ) (hd : 0 < d) (hx : 0 < x) :
    deriv (fun x ↦ x * ((d - x) ^ 2 + 1)) x = 1 + (d - 2 * x) ^ 2 - x ^ 2 := by
  have hder : HasDerivAt (fun x ↦ x * ((d - x) ^ 2 + 1)) _ x :=
    (hasDerivAt_id' _).fun_mul ((((hasDerivAt_id' _).const_sub d).fun_pow 2).add_const 1)
  rw [hder.deriv]
  ring

end SteadyStatesOfADrivenMagnon
